# If ab = c, the free Wick powers of a + b are the normal-ordered sums Σ bᵏaⁿ⁻ᵏ

The Hermite polynomial x³ − 3cx normal-orders the cube of a bosonic field with variance c. Apply it instead to x = a + b, where the annihilator a and creator b obey only ab = c, and let it act on a vacuum Ω with aΩ = 0. The result is

b³Ω − c bΩ,

with an unwanted one-particle component. The polynomial that leaves only b³Ω is x³ − 2cx, a rescaled Chebyshev polynomial of the second kind. It is U₃ in the sequence of free Wick powers

U₀ = 1, U₁ = x, Uₙ₊₂ = x Uₙ₊₁ − c Uₙ.

For a single mode of full Fock space, where no exchange symmetry is imposed, these polynomials pick out the n-particle state without any expansion of operator words.

## Ordered words before any relation between a and b

The scalars form a commutative ring `K`, and the operators form a possibly noncommutative `K`-algebra `A`. Taking `K` to be the integers and c = 1 covers an arbitrary ring with ab = 1.

```lean
import Mathlib

open Finset

namespace FreeWickPowers

variable {K A : Type*} [CommRing K] [Ring A] [Algebra K A]
```

`freeWick c x n` is Uₙ, defined for any element x.

```lean
/-- The free Wick powers of a field `x` with variance `c`, given by the three-term rule
`U₀ = 1`, `U₁ = x`, `Uₙ₊₂ = x Uₙ₊₁ - c Uₙ`. -/
def freeWick (c : K) (x : A) : ℕ → A
  | 0 => 1
  | 1 => x
  | n + 2 => x * freeWick c x (n + 1) - c • freeWick c x n
```

The normal-ordered sum, written Nₙ below, has creators on the left and gives each word weight one:

Nₙ = Σ bᵏaⁿ⁻ᵏ, k = 0, …, n.

In Lean, `range (n + 1)` is this same set of k.

```lean
/-- The sum of all normal-ordered words of length `n`: creators `b` on the left,
annihilators `a` on the right, each word with weight one. -/
def normalPower (a b : A) (n : ℕ) : A :=
  ∑ k ∈ range (n + 1), b ^ k * a ^ (n - k)
```

Separating the k = 0 term of Nₙ₊₁ leaves a common factor b on the left. Separating the k = n + 1 term leaves a common factor a on the right:

Nₙ₊₁ = aⁿ⁺¹ + b Nₙ
Nₙ₊₁ = Nₙ a + bⁿ⁺¹.

The next two lemmas prove these identities by splitting off one end of the sum and comparing the remaining terms one by one. Neither uses a relation between a and b.

```lean
/-- The normal-ordered sum of length `n + 1` is `aⁿ⁺¹` plus `b` times the sum of length `n`. -/
theorem normalPower_succ_left (a b : A) (n : ℕ) :
    normalPower a b (n + 1) = a ^ (n + 1) + b * normalPower a b n := by
  unfold normalPower
  rw [Finset.sum_range_succ' _ (n + 1), Finset.mul_sum, pow_zero, one_mul, Nat.sub_zero]
  refine (add_comm _ _).trans ?_
  congr 1
  apply Finset.sum_congr rfl
  intro k _
  rw [Nat.add_sub_add_right, pow_succ', mul_assoc]

/-- The normal-ordered sum of length `n + 1` is the sum of length `n` times `a`, plus `bⁿ⁺¹`. -/
theorem normalPower_succ_right (a b : A) (n : ℕ) :
    normalPower a b (n + 1) = normalPower a b n * a + b ^ (n + 1) := by
  unfold normalPower
  rw [Finset.sum_range_succ _ (n + 1), Nat.sub_self, pow_zero, mul_one, Finset.sum_mul]
  congr 1
  apply Finset.sum_congr rfl
  intro k hk
  have hk' := Finset.mem_range.mp hk
  rw [show n + 1 - k = (n - k) + 1 by omega, pow_succ, mul_assoc]
```

## ab = c: an annihilator contracts only with its neighbour

The hypothesis `a * b = c • (1 : A)` says that an annihilator directly to the left of a creator is replaced by the number c. There is no commutator term ba, so the annihilator cannot move on to later creators. The constant c is the vacuum variance of the field.

By hand, the relation enters once, after the first identity above:

a Nₙ₊₁ = aⁿ⁺² + ab Nₙ = aⁿ⁺² + c Nₙ
b Nₙ₊₁ = Nₙ₊₂ − aⁿ⁺².

Adding the two lines gives

(a + b) Nₙ₊₁ = Nₙ₊₂ + c Nₙ.

In the proof, the rewrite with `h` inside `h1` is this contraction, and `h2` is the second line.

```lean
/-- If `a b = c`, multiplying the normal-ordered sum of length `n + 1` on the left by `a + b` gives
the sum of length `n + 2` plus `c` times the sum of length `n`. -/
theorem field_mul_normalPower {c : K} {a b : A} (h : a * b = c • (1 : A)) (n : ℕ) :
    (a + b) * normalPower a b (n + 1) = normalPower a b (n + 2) + c • normalPower a b n := by
  -- the annihilator contracts only with the creator next to it
  have h1 : a * normalPower a b (n + 1) = a ^ (n + 2) + c • normalPower a b n := by
    rw [normalPower_succ_left, mul_add, ← mul_assoc, h, smul_mul_assoc, one_mul, ← pow_succ']
  have h2 : normalPower a b (n + 2) = a ^ (n + 2) + b * normalPower a b (n + 1) :=
    normalPower_succ_left a b (n + 1)
  rw [add_mul, h1, h2]
  exact add_right_comm _ _ _
```

This is the rule that defines Uₙ. Since N₀ = 1 and N₁ = a + b, two-step induction gives Uₙ(a + b) = Nₙ for every n. The Lean theorem calls itself at n + 1 and n, then cancels c Nₙ.

```lean
/-- If `a b = c`, the free Wick powers of the field `a + b` are the normal-ordered sums
`∑ bᵏ aⁿ⁻ᵏ` over `k ≤ n`. -/
theorem freeWick_eq_sum {c : K} {a b : A} (h : a * b = c • (1 : A)) :
    ∀ n : ℕ, freeWick c (a + b) n = ∑ k ∈ range (n + 1), b ^ k * a ^ (n - k)
  | 0 => by simp [freeWick]
  | 1 => by simp [freeWick, Finset.sum_range_succ]
  | n + 2 => by
    have i1 : freeWick c (a + b) (n + 1) = normalPower a b (n + 1) := freeWick_eq_sum h (n + 1)
    have i0 : freeWick c (a + b) n = normalPower a b n := freeWick_eq_sum h n
    change _ = normalPower a b (n + 2)
    rw [freeWick, i1, i0, field_mul_normalPower h, add_sub_cancel_right]
```

Without the relation, the formula already fails at n = 2:

U₂ − N₂ = (a² + ab + ba + b² − c) − (a² + ba + b²) = ab − c.

The formula at n = 2 therefore forces ab = c, which the next theorem proves by the same expansion, with `noncomm_ring` collecting the words.

```lean
/-- Conversely, if the second free Wick power of `a + b` equals the normal-ordered sum `a² + b a +
b²`, then `a b = c`. -/
theorem contraction_of_freeWick_two {c : K} {a b : A}
    (h : freeWick c (a + b) 2 = normalPower a b 2) : a * b = c • (1 : A) := by
  have e1 : freeWick c (a + b) 2 = (a + b) * (a + b) - c • (1 : A) := by simp [freeWick]
  have e2 : normalPower a b 2 = a * a + b * a + b * b := by
    simp [normalPower, Finset.sum_range_succ, pow_two]
  rw [e1, e2] at h
  generalize c • (1 : A) = z at h ⊢
  apply sub_eq_zero.mp
  calc a * b - z = ((a + b) * (a + b) - z) - (a * a + b * a + b * b) := by noncomm_ring
    _ = 0 := by rw [h, sub_self]
```

A truncated number basis gives a small counter-example. With only the vacuum level kept, a = b = 0, so U₂ = −c while N₂ = 0. With more levels, the same error −c sits on the highest one, which matters when these operators are stored as finite matrices.

At the other extreme, c = 0 makes every word containing ab vanish. Then Uₙ = xⁿ, and the ordinary power is already normal ordered.

## aΩ = 0: the state contains nothing to annihilate

The vector Ω belongs to a module `M` on which `A` acts, and `a • Ω = 0` makes it a vacuum for a. The second identity for Nₙ₊₁ gives

Uₙ₊₁Ω = Nₙ aΩ + bⁿ⁺¹Ω = bⁿ⁺¹Ω,

while U₀Ω = Ω. The proof treats these two cases separately and uses `hΩ` to remove the first term.

```lean
/-- If `a b = c` and `a Ω = 0`, applying the `n`-th free Wick power of `a + b` to `Ω` gives `bⁿ Ω`.
-/
theorem freeWick_smul_vacuum {M : Type*} [AddCommGroup M] [Module A M] {c : K} {a b : A}
    (h : a * b = c • (1 : A)) {Ω : M} (hΩ : a • Ω = 0) (n : ℕ) :
    freeWick c (a + b) n • Ω = b ^ n • Ω := by
  cases n with
  | zero => simp [freeWick]
  | succ n =>
    have e : freeWick c (a + b) (n + 1) = normalPower a b (n + 1) := freeWick_eq_sum h (n + 1)
    rw [e, normalPower_succ_right, add_smul, mul_smul, hΩ, smul_zero, zero_add]
```

Without this condition, U₁Ω = aΩ + bΩ, so the claim fails at n = 1 whenever aΩ ≠ 0.

## ω(1) = 1, ω(bx) = 0, ω(xa) = 0: a vacuum expectation

The functional `ω` stands for ⟨Ω, · Ω⟩. Normalisation is `hone`. The condition `ha` says that a kills the vacuum on the right, and `hb` says that b, acting to the left, kills the vacuum bra. Beyond these three conditions only linearity is assumed of `ω`; positivity and an adjoint are not.

In ω(UₘUₙ), every word of the left factor that begins with b vanishes, as does every word of the right factor that ends with a. What remains is contracted from the inside:

ω(UₘUₙ) = ω(aᵐbⁿ)
aᵐ⁺¹bⁿ⁺¹ = aᵐ(ab)bⁿ = c aᵐbⁿ.

If m = n, this ends at cⁿω(1) = cⁿ. Otherwise a power of a or of b is left over, and its expectation is zero. In the proof, `hL` and `hR` discard the words, `step` contracts one pair, and induction on m, with n left free, does the rest.

```lean
/-- Let `a b = c`, and let `ω` be a linear functional with `ω(1) = 1`, `ω(b x) = 0` and `ω(x a) = 0`
for all `x`. Then `ω` of the product of the `m`-th and `n`-th free Wick powers of `a + b` is `cⁿ` if
`m = n` and zero otherwise. -/
theorem freeWick_orthogonal {c : K} {a b : A} (h : a * b = c • (1 : A)) (ω : A →ₗ[K] K)
    (hone : ω 1 = 1) (hb : ∀ x, ω (b * x) = 0) (ha : ∀ x, ω (x * a) = 0) (m n : ℕ) :
    ω (freeWick c (a + b) m * freeWick c (a + b) n) = if m = n then c ^ n else 0 := by
  have e : ∀ j, freeWick c (a + b) j = normalPower a b j := freeWick_eq_sum h
  -- on the left only the pure annihilator word survives, on the right the pure creator word
  have hL : ∀ j x, ω (normalPower a b j * x) = ω (a ^ j * x) := by
    intro j x
    cases j with
    | zero => simp [normalPower]
    | succ j => rw [normalPower_succ_left, add_mul, map_add, mul_assoc b, hb, add_zero]
  have hR : ∀ j y, ω (y * normalPower a b j) = ω (y * b ^ j) := by
    intro j y
    cases j with
    | zero => simp [normalPower]
    | succ j => rw [normalPower_succ_right, mul_add, map_add, ← mul_assoc, ha, zero_add]
  rw [e, e, hL, hR]
  -- contract the innermost pair until one species is used up
  induction m generalizing n with
  | zero =>
    cases n with
    | zero => simp [hone]
    | succ n =>
      rw [pow_zero, one_mul, pow_succ', hb]
      simp
  | succ m ih =>
    cases n with
    | zero =>
      rw [pow_zero, mul_one, pow_succ, ha]
      simp
    | succ n =>
      have step : a ^ (m + 1) * b ^ (n + 1) = c • (a ^ m * b ^ n) := by
        calc a ^ (m + 1) * b ^ (n + 1) = a ^ m * (a * b) * b ^ n := by
              rw [pow_succ a m, pow_succ' b n]
              simp only [mul_assoc]
          _ = c • (a ^ m * b ^ n) := by
              rw [h, mul_smul_comm, mul_one, smul_mul_assoc]
      rw [step, map_smul, ih, smul_eq_mul]
      by_cases hmn : m = n
      · simp [hmn, pow_succ']
      · simp [hmn]
```

For c > 0 and b the adjoint of a, the states UₙΩ have norm cⁿᐟ², so UₙΩ / cⁿᐟ² is normalised.

Each condition does its own work. Without `hone`, the diagonal value becomes cⁿω(1). To see `hb` fail alone, let ω(T) be the sum of the zero- and one-particle amplitudes of TΩ, using the shift operators defined below. The other two conditions still hold, but ω(U₀U₁) = c instead of 0. Without `ha`, ω(U₁U₀) = ω(a), which need not vanish.

## c = r² and x = 2r cos θ: the Chebyshev form

Here the field is replaced by a real number x in the interval from −2|r| to 2|r|, and the constant c in the three-term rule is set to r². The claim is

Uₙ(2r cos θ) sin θ = rⁿ sin((n + 1)θ).

The cases n = 0 and n = 1 are sin θ = sin θ and 2r cos θ sin θ = r sin 2θ. For the step, adding the sine formulas for (n + 2)θ ± θ gives

sin((n + 3)θ) = 2 cos θ sin((n + 2)θ) − sin((n + 1)θ).

Multiplied by rⁿ⁺², this is the rule for Uₙ sin θ. The Lean proof states the sine identity as `e`, and `linear_combination` combines it with the two earlier cases.

```lean
/-- For real `r` and `θ`, the `n`-th free Wick power of the number `2 r cos θ` with `c = r²`,
multiplied by `sin θ`, equals `rⁿ sin((n + 1)θ)`. -/
theorem freeWick_chebyshev (r θ : ℝ) : ∀ n : ℕ,
    freeWick (r ^ 2) (2 * r * Real.cos θ) n * Real.sin θ
      = r ^ n * Real.sin (((n : ℝ) + 1) * θ)
  | 0 => by simp [freeWick]
  | 1 => by
    rw [show (((1 : ℕ) : ℝ) + 1) * θ = 2 * θ by push_cast; ring, Real.sin_two_mul, freeWick]
    ring
  | n + 2 => by
    have h1 := freeWick_chebyshev r θ (n + 1)
    have h0 := freeWick_chebyshev r θ n
    have e : Real.sin ((((n + 2 : ℕ) : ℝ) + 1) * θ)
        = 2 * Real.cos θ * Real.sin ((((n + 1 : ℕ) : ℝ) + 1) * θ)
          - Real.sin (((n : ℝ) + 1) * θ) := by
      rw [show (((n + 2 : ℕ) : ℝ) + 1) * θ = (((n + 1 : ℕ) : ℝ) + 1) * θ + θ by
          push_cast; ring,
        show ((n : ℝ) + 1) * θ = (((n + 1 : ℕ) : ℝ) + 1) * θ - θ by push_cast; ring,
        Real.sin_add, Real.sin_sub]
      ring
    rw [freeWick, e, smul_eq_mul]
    linear_combination 2 * r * Real.cos θ * h1 - r ^ 2 * h0
```

For r ≠ 0 and sin θ ≠ 0, division by sin θ gives rⁿ times the Chebyshev polynomial of the second kind at x/(2r). At sin θ = 0 both sides vanish and the identity carries no information. If c differs from r², the two sides at n = 2 differ by (r² − c) sin θ.

## Shift operators that satisfy the operator conditions

A vector is a sequence f of amplitudes, with f(n) belonging to n particles. The amplitudes refer to basis vectors that are all normalised only for c = 1; the last paragraph gives the rescaling for other c > 0. The annihilator and creator are

(af)(n) = f(n + 1)
(bf)(0) = 0, (bf)(n + 1) = c f(n).

```lean
/-- The annihilator on number amplitudes: it shifts every amplitude down by one particle. -/
def lower (K : Type*) [CommRing K] : Module.End K (ℕ → K) where
  toFun f := fun n => f (n + 1)
  map_add' _ _ := rfl
  map_smul' _ _ := rfl

/-- The creator on number amplitudes: it shifts every amplitude up by one particle and
multiplies it by `c`. -/
def raise (c : K) : Module.End K (ℕ → K) where
  toFun f := fun n => Nat.casesOn n 0 (fun m => c * f m)
  map_add' f g := by
    funext n
    cases n with
    | zero => exact (add_zero (0 : K)).symm
    | succ m => exact mul_add c (f m) (g m)
  map_smul' r f := by
    funext n
    cases n with
    | zero => exact (mul_zero r).symm
    | succ m => exact mul_left_comm c r (f m)
```

The vacuum has amplitude one at n = 0, and the expectation of T is the zero-particle amplitude of TΩ.

```lean
/-- The vacuum: amplitude one for no particle and zero otherwise. -/
def vacuum (K : Type*) [CommRing K] : ℕ → K := fun n => if n = 0 then 1 else 0

/-- The vacuum expectation of an operator: the vacuum amplitude of its action on the vacuum. -/
def vacuumExp (K : Type*) [CommRing K] : Module.End K (ℕ → K) →ₗ[K] K where
  toFun T := T (vacuum K) 0
  map_add' _ _ := rfl
  map_smul' _ _ := rfl
```

Raising and then lowering returns c f(n), so ab = c. Lowering the vacuum gives zero, hence ω(Ta) = 0. A raised state has no zero-particle amplitude, hence ω(bT) = 0. Most of these hold in Lean by unfolding the definitions; the last condition in the theorem reuses `hv`, the statement that a kills the vacuum.

```lean
/-- The shift operators satisfy `a b = c`, the annihilator kills the vacuum, and the vacuum
expectation is normalised and vanishes on `b T` and on `T a`. -/
theorem freeFock_witness (c : K) :
    lower K * raise c = c • (1 : Module.End K (ℕ → K)) ∧
    lower K (vacuum K) = 0 ∧
    vacuumExp K 1 = 1 ∧
    (∀ T, vacuumExp K (raise c * T) = 0) ∧
    (∀ T, vacuumExp K (T * lower K) = 0) := by
  have hv : lower K (vacuum K) = 0 := by
    funext n
    simp [lower, vacuum]
  refine ⟨LinearMap.ext fun f => funext fun n => rfl, hv, ?_, fun T => rfl, fun T => ?_⟩
  · simp [vacuumExp, vacuum]
  · change T (lower K (vacuum K)) 0 = 0
    rw [hv, map_zero]
    rfl

end FreeWickPowers
```

```lean
#print axioms FreeWickPowers.freeWick_eq_sum
-- 'FreeWickPowers.freeWick_eq_sum' depends on axioms: [propext, Classical.choice, Quot.sound]
#print axioms FreeWickPowers.contraction_of_freeWick_two
-- 'FreeWickPowers.contraction_of_freeWick_two' depends on axioms: [propext, Classical.choice, Quot.sound]
#print axioms FreeWickPowers.freeWick_smul_vacuum
-- 'FreeWickPowers.freeWick_smul_vacuum' depends on axioms: [propext, Classical.choice, Quot.sound]
#print axioms FreeWickPowers.freeWick_orthogonal
-- 'FreeWickPowers.freeWick_orthogonal' depends on axioms: [propext, Classical.choice, Quot.sound]
```

The space `ℕ → K` contains all sequences, with no square-summability and no inner product. For c > 0, dividing the n-particle amplitude by cⁿᐟ² turns both operators into plain shifts multiplied by √c, which are adjoint to each other on square-summable sequences.
